import Mathlib

/-!
# Numerical heating in particle-in-cell simulations: energy of a kick and variance of the field error

In a particle-in-cell simulation, random field errors heat electrons. A nonrelativistic electron of mass ms and charge −qs is advanced by leapfrog steps of duration dts, with no applied electric field. Along the magnetic field, v0 is its velocity before a step and x is minus the field error, so qs·x is the force.

The noise is modelled by a periodic one-dimensional slab of length Ls with Ms cells and a uniform ion background. Electron macroparticles, Ns per cell on average, are placed independently and uniformly, each assigned to its cell. As = e·n₀/ε₀, with elementary charge e, mean electron density n₀ and vacuum permittivity ε₀. The field variance on a cell face, taken as given here, is E*²(Ms² − 1)/(12·Ms·Ns), with field scale E* = As·Ls/Ms. All variables except v0 and x are positive.
-/

open Real

namespace NumericalHeatingInParticleInCell

/-- A kick that changes the velocity from v0 to v0 + qs·dts·x/ms changes the kinetic energy by qs·x·v0·dts, which is linear in the field error, plus qs²·x²·dts²/(2·ms), which is quadratic in it. -/
theorem kinetic_energy_change_in_one_kick (qs ms dts v0 x : ℝ) (hqs : 0 < qs) (hms : 0 < ms) (hdts : 0 < dts) :
    ms / 2 * ((v0 + qs * dts * x / ms) ^ 2 - v0 ^ 2) = qs * x * v0 * dts + qs ^ 2 * x ^ 2 * dts ^ 2 / (2 * ms) := by
  field_simp
  ring

/-- The expression E*²(Ms² − 1)/(12·Ms·Ns) for the field variance equals (As·Ls)²(1 − 1/Ms²) divided by twelve times the total number of macroparticles, Ns·Ms. -/
theorem field_variance_in_terms_of_total_macroparticle_number (Ms Ns Ls As : ℝ) (hMs : 0 < Ms) (hNs : 0 < Ns) (hLs : 0 < Ls) (hAs : 0 < As) :
    (As * Ls / Ms) ^ 2 * (Ms ^ 2 - 1) / (12 * Ms * Ns) = (As * Ls) ^ 2 * (1 - 1 / Ms ^ 2) / (12 * Ns * Ms) := by
  field_simp

end NumericalHeatingInParticleInCell
